import Mathlib

/-!
# Indium exchange between two cation layers at an InGaAs/GaAs interface: the equilibrium quadratic

A GaAs monolayer is placed on InGaAs. In and Ga exchange between the two topmost cation layers until equilibrium; deeper layers are frozen. Both layers have equally many sites and mix randomly. Moving one In atom from subsurface to surface, in exchange for Ga, lowers the energy by E_s, independent of composition and temperature T.

The symbol x is the surface In fraction, and cc is the fixed sum of the surface and subsurface In fractions, so the subsurface fraction is cc − x. The equilibrium constant is kk = exp(E_s/(k_B·T)), with k_B Boltzmann's constant. The equilibrium condition, taken as given and cleared of denominators, reads kk·(cc − x)·(1 − x) − x·(1 − cc + x) = 0.

BB = kk·(1 + cc) + 1 − cc is minus the linear coefficient of this quadratic in x. DD denotes (1 − cc)²·(1 + kk)² + 4·kk·cc·(2 − cc).
-/

open Real

namespace IndiumExchangeBetweenTwoCationLayers

/-- For positive kk, cc and x, the left side of the exchange equilibrium condition, kk·(cc − x)·(1 − x) − x·(1 − cc + x), equals the quadratic (kk − 1)·x² − BB·x + kk·cc in the surface In fraction x. -/
theorem exchange_condition_expands_to_quadratic (kk cc x BB : ℝ) (hkk : 0 < kk) (hcc : 0 < cc) (hx : 0 < x)
    (eBB : BB = kk * (1 + cc) + 1 - cc) :
    kk * (cc - x) * (1 - x) - x * (1 - cc + x) = (kk - 1) * x ^ 2 - BB * x + kk * cc := by
  subst eBB
  ring

/-- For positive kk and cc, DD = (1 − cc)²·(1 + kk)² + 4·kk·cc·(2 − cc) equals BB² − 4·kk·(kk − 1)·cc, the discriminant of the quadratic for the surface In fraction. -/
theorem exchange_discriminant_two_term_form (kk cc BB DD : ℝ) (hkk : 0 < kk) (hcc : 0 < cc) (eBB : BB = kk * (1 + cc) + 1 - cc)
    (eDD : DD = (1 - cc) ^ 2 * (1 + kk) ^ 2 + 4 * kk * cc * (2 - cc)) :
    DD = BB ^ 2 - 4 * kk * (kk - 1) * cc := by
  subst eDD eBB
  ring

end IndiumExchangeBetweenTwoCationLayers
